import Mathlib

/-!
# Tier separation and permittivity from the attenuation of a periodic potential

Two transistor tiers are modelled as unbounded planes. The plane z = 0 carries the potential Va·cos(kx), with amplitude Va, wave number k and lateral position x; the plane z = d is a grounded conductor. Between them lies a homogeneous, isotropic, charge-free dielectric of permittivity ε. The electrostatic potential is φ = Va·cos(kx)·sinh(k(d − z))/sinh(kd). The coupling, the induced charge amplitude per area divided by Va, is c = εk/sinh(kd). With u = kd, the attenuation factor A = u/sinh u has sensitivity g(u) = −d ln A/d ln u = u·coth u − 1.

Fitting d and ε to N readings of c with independent relative errors δ gives, to first order, the variance δ²[1/N + (1 + ḡ)²/S] for ln ε, where ḡ is the mean sensitivity and S = Σ(gᵢ − ḡ)². A uniform reading has g = 0; gs is the sensitivity of one patterned reading.
-/

open Real

namespace TierSeparationAndPermittivityFromThe

/-- At z = 0 the potential φ equals the prescribed pattern Va·cos(kx). -/
theorem potential_matches_lower_plane_value (x k d Va : ℝ) (hx : 0 < x) (hk : 0 < k) (hd : 0 < d) (hVa : 0 < Va) :
    Va * cos (k * x) * sinh (k * (d - 0)) / sinh (k * d) = Va * cos (k * x) := by
  field_simp
  ring

/-- The normal field −∂φ/∂z at the upper plane z = d equals k·Va·cos(kx)/sinh(kd). -/
theorem normal_field_at_upper_plane (x k d Va : ℝ) (hx : 0 < x) (hk : 0 < k) (hd : 0 < d) (hVa : 0 < Va) :
    -deriv (fun z ↦ Va * cos (k * x) * sinh (k * (d - z)) / sinh (k * d)) d = k * Va * cos (k * x) / sinh (k * d) := by
  have hder : HasDerivAt (fun z ↦ Va * cos (k * x) * sinh (k * (d - z)) / sinh (k * d)) _ d :=
    ((((hasDerivAt_id' _).const_sub d).const_mul k).sinh.const_mul (Va * cos (k * x))).div_const (sinh (k * d))
  rw [hder.deriv]
  simp
  ring

/-- For u > 0, the function u·cosh u − sinh u, which is g(u)·sinh u, has derivative u·sinh u. -/
theorem deriv_sensitivity_times_sinh (u : ℝ) (hu : 0 < u) :
    deriv (fun u ↦ u * cosh u - sinh u) u = u * sinh u := by
  have hder : HasDerivAt (fun u ↦ u * cosh u - sinh u) _ u :=
    ((hasDerivAt_id' _).fun_mul (hasDerivAt_id' _).cosh).fun_sub (hasDerivAt_id' _).sinh
  rw [hder.deriv]
  ring

/-- At fixed wave number k, the logarithmic derivative of c/ε = k/sinh(kd) with respect to ln d is −(1 + g(kd)). -/
theorem log_slope_of_coupling_with_separation (k d : ℝ) (hk : 0 < k) (hd : 0 < d) :
    d * deriv (fun d ↦ log (k / sinh (k * d))) d = -(1 + (k * d / tanh (k * d) - 1)) := by
  have hder : HasDerivAt (fun d ↦ log (k / sinh (k * d))) _ d :=
    ((hasDerivAt_const _ k).fun_div ((hasDerivAt_id' _).const_mul k).sinh (by positivity)).log (by positivity)
  rw [hder.deriv]
  simp only [Real.sinh_eq, Real.cosh_eq, Real.tanh_eq_sinh_div_cosh]
  field_simp
  ring

/-- For one uniform and one patterned reading, where N = 2, ḡ = gs/2 and S = gs²/2, the factor 1/N + (1 + ḡ)²/S in the variance of ln ε equals ((1 + gs)² + 1)/gs². -/
theorem permittivity_variance_factor_for_two_readings (gs : ℝ) (hgs : 0 < gs) :
    1 / 2 + (1 + gs / 2) ^ 2 / (gs ^ 2 / 2) = ((1 + gs) ^ 2 + 1) / gs ^ 2 := by
  field_simp
  ring

end TierSeparationAndPermittivityFromThe
